import Mathlib

/-!
# Mean Electron Transmission through an Interface between Two Free-Electron Metals

A flat interface joins two free-electron metals with equal electron masses. The potential is constant in each metal and changes abruptly at the interface. Transport is coherent and evaluated at the Fermi level, and the wavevector parallel to the interface is conserved. The Fermi wavevectors are a in metal 1 and b in metal 2, with a < b in the physical situation. Ts = 4a(a + 2b)/(3(a + b)²) is the transmission probability from metal 1 to metal 2, averaged over all propagating modes of metal 1. xs = (b + a)/(b − a) is the sum of the Fermi wavevectors divided by their difference, so 1/xs measures their mismatch.
-/

open Real

namespace MeanElectronTransmissionThroughAnInterface

/-- The product of (b² − a²)/(2a²) and the four-term expression xs/2 + 1/xs − 1/(6xs³) − 4/3 equals the mean transmission Ts. -/
theorem mean_transmission_eq_four_term_expression (a b Ts xs : ℝ) (ha : 0 < a) (hb : 0 < b) (hne : b - a ≠ 0) (hne1 : xs ≠ 0)
    (hne2 : 6 * xs ^ 3 ≠ 0) (eTs : Ts = 4 * a * (a + 2 * b) / (3 * (a + b) ^ 2))
    (exs : xs = (b + a) / (b - a)) :
    (b ^ 2 - a ^ 2) / (2 * a ^ 2) * (xs / 2 + 1 / xs - 1 / (6 * xs ^ 3) - 4 / 3) = Ts := by
  subst exs eTs
  field_simp
  ring

/-- The mean transmission Ts equals (xs − 1)(3xs + 1)/(3xs²), so it can be written in terms of xs alone. -/
theorem mean_transmission_eq_factorised_form (a b Ts xs : ℝ) (ha : 0 < a) (hb : 0 < b) (hne : b - a ≠ 0) (hne1 : 3 * xs ^ 2 ≠ 0)
    (eTs : Ts = 4 * a * (a + 2 * b) / (3 * (a + b) ^ 2)) (exs : xs = (b + a) / (b - a)) :
    (xs - 1) * (3 * xs + 1) / (3 * xs ^ 2) = Ts := by
  subst exs eTs
  field_simp
  ring

/-- The mean reflection 1 − Ts is one third of the sum of twice the mismatch 1/xs and its square. -/
theorem mean_reflection_in_terms_of_mismatch (a b Ts xs : ℝ) (ha : 0 < a) (hb : 0 < b) (hne : b - a ≠ 0) (hne1 : xs ≠ 0)
    (hne2 : xs ^ 2 ≠ 0) (eTs : Ts = 4 * a * (a + 2 * b) / (3 * (a + b) ^ 2))
    (exs : xs = (b + a) / (b - a)) :
    1 - Ts = (2 / xs + 1 / xs ^ 2) / 3 := by
  subst exs eTs
  field_simp
  ring

/-- At fixed b, the derivative of ln Ts with respect to ln a is 2/((1 + a/b)(2 + a/b)). -/
theorem deriv_log_mean_transmission_wrt_log_wavevector_one (a b : ℝ) (ha : 0 < a) (hb : 0 < b) :
    a * deriv (fun a ↦ log (4 * a * (a + 2 * b) / (3 * (a + b) ^ 2))) a = 2 / ((1 + a / b) * (2 + a / b)) := by
  have hder : HasDerivAt (fun a ↦ log (4 * a * (a + 2 * b) / (3 * (a + b) ^ 2))) _ a :=
    ((((hasDerivAt_id' _).const_mul 4).fun_mul ((hasDerivAt_id' _).add_const (2 * b))).fun_div ((((hasDerivAt_id' _).add_const b).fun_pow 2).const_mul 3) (by positivity)).log (by positivity)
  rw [hder.deriv]
  field_simp
  ring

/-- At fixed a, the derivative of ln Ts with respect to ln b is −2/((1 + a/b)(2 + a/b)). -/
theorem deriv_log_mean_transmission_wrt_log_wavevector_two (a b : ℝ) (ha : 0 < a) (hb : 0 < b) :
    b * deriv (fun b ↦ log (4 * a * (a + 2 * b) / (3 * (a + b) ^ 2))) b = (-2) / ((1 + a / b) * (2 + a / b)) := by
  have hder : HasDerivAt (fun b ↦ log (4 * a * (a + 2 * b) / (3 * (a + b) ^ 2))) _ b :=
    (((((hasDerivAt_id' _).const_mul 2).const_add a).const_mul (4 * a)).fun_div ((((hasDerivAt_id' _).const_add a).fun_pow 2).const_mul 3) (by positivity)).log (by positivity)
  rw [hder.deriv]
  field_simp
  ring

end MeanElectronTransmissionThroughAnInterface
